import Mathlib

/-!
# Hubbard U and Hund's J from the spin-resolved kernel

The oxygen 2p subspace of TiO₂ is perturbed in linear response, with collinear spins and a spin-unpolarised reference state. The occupancy changes are x = δn↑ and y = δn↓; dN = x + y and dM = x − y are the changes of total occupancy and moment. The kernel relating the averaged Hartree plus exchange-correlation potentials to the occupancies has the like-spin element fl = f↑↑ = f↓↓ and the unlike-spin element fx = f↑↓ = f↓↑. The interaction energy W, written Wf, is (fl·x² + 2·fx·x·y + fl·y²)/2. Its partial derivatives with respect to x and y are the potential changes δv↑ and δv↓. Hubbard U (Uy) and Hund's J (Jy) are defined by W = U·dN²/2 − J·dM²/2. The effective DFT+U parameter is U − J, and lam is the factor by which a faulty prefactor multiplies J.
-/

open Real

namespace HubbardUAndHundSJ

/-- The interaction energy equals half the sum over both spins of the occupancy change times the partial derivative of W with respect to it: W = (δn↑·δv↑ + δn↓·δv↓)/2. -/
theorem interaction_energy_eq_half_sum_occupancy_times_potential (fl fx x y Wf : ℝ) (eWf : Wf = (fl * x ^ 2 + 2 * fx * x * y + fl * y ^ 2) / 2) :
    (x * deriv (fun x ↦ (fl * x ^ 2 + 2 * fx * x * y + fl * y ^ 2) / 2) x + y * deriv (fun y ↦ (fl * x ^ 2 + 2 * fx * x * y + fl * y ^ 2) / 2) y) / 2 = Wf := by
  subst eWf
  have hder1 : HasDerivAt (fun x ↦ (fl * x ^ 2 + 2 * fx * x * y + fl * y ^ 2) / 2) _ x :=
    (((((hasDerivAt_id' _).fun_pow 2).const_mul fl).fun_add (((hasDerivAt_id' _).const_mul (2 * fx)).mul_const y)).add_const (fl * y ^ 2)).div_const 2
  have hder2 : HasDerivAt (fun y ↦ (fl * x ^ 2 + 2 * fx * x * y + fl * y ^ 2) / 2) _ y :=
    ((((hasDerivAt_id' _).const_mul (2 * fx * x)).const_add (fl * x ^ 2)).fun_add (((hasDerivAt_id' _).fun_pow 2).const_mul fl)).div_const 2
  rw [hder1.deriv, hder2.deriv]
  ring

/-- At δn↑ = (dN + dM)/2 and δn↓ = (dN − dM)/2, the two partial derivatives of W add up to δv↑ + δv↓ = (f↑↑ + f↑↓)·dN, independently of dM. -/
theorem sum_of_potential_changes_proportional_to_occupancy_change (fl fx dN dM : ℝ) :
    deriv (fun x ↦ (fl * x ^ 2 + 2 * fx * x * ((dN - dM) / 2) + fl * ((dN - dM) / 2) ^ 2) / 2) ((dN + dM) / 2) + deriv (fun y ↦ (fl * ((dN + dM) / 2) ^ 2 + 2 * fx * ((dN + dM) / 2) * y + fl * y ^ 2) / 2) ((dN - dM) / 2) = (fl + fx) * dN := by
  have hder1 : HasDerivAt (fun x ↦ (fl * x ^ 2 + 2 * fx * x * ((dN - dM) / 2) + fl * ((dN - dM) / 2) ^ 2) / 2) _ ((dN + dM) / 2) :=
    (((((hasDerivAt_id' _).fun_pow 2).const_mul fl).fun_add (((hasDerivAt_id' _).const_mul (2 * fx)).mul_const ((dN - dM) / 2))).add_const (fl * ((dN - dM) / 2) ^ 2)).div_const 2
  have hder2 : HasDerivAt (fun y ↦ (fl * ((dN + dM) / 2) ^ 2 + 2 * fx * ((dN + dM) / 2) * y + fl * y ^ 2) / 2) _ ((dN - dM) / 2) :=
    ((((hasDerivAt_id' _).const_mul (2 * fx * ((dN + dM) / 2))).const_add (fl * ((dN + dM) / 2) ^ 2)).fun_add (((hasDerivAt_id' _).fun_pow 2).const_mul fl)).div_const 2
  rw [hder1.deriv, hder2.deriv]
  ring

/-- At δn↑ = (dN + dM)/2 and δn↓ = (dN − dM)/2, the two partial derivatives of W differ by δv↑ − δv↓ = (f↑↑ − f↑↓)·dM, independently of dN. -/
theorem difference_of_potential_changes_proportional_to_moment_change (fl fx dN dM : ℝ) :
    deriv (fun x ↦ (fl * x ^ 2 + 2 * fx * x * ((dN - dM) / 2) + fl * ((dN - dM) / 2) ^ 2) / 2) ((dN + dM) / 2) - deriv (fun y ↦ (fl * ((dN + dM) / 2) ^ 2 + 2 * fx * ((dN + dM) / 2) * y + fl * y ^ 2) / 2) ((dN - dM) / 2) = (fl - fx) * dM := by
  have hder1 : HasDerivAt (fun x ↦ (fl * x ^ 2 + 2 * fx * x * ((dN - dM) / 2) + fl * ((dN - dM) / 2) ^ 2) / 2) _ ((dN + dM) / 2) :=
    (((((hasDerivAt_id' _).fun_pow 2).const_mul fl).fun_add (((hasDerivAt_id' _).const_mul (2 * fx)).mul_const ((dN - dM) / 2))).add_const (fl * ((dN - dM) / 2) ^ 2)).div_const 2
  have hder2 : HasDerivAt (fun y ↦ (fl * ((dN + dM) / 2) ^ 2 + 2 * fx * ((dN + dM) / 2) * y + fl * y ^ 2) / 2) _ ((dN - dM) / 2) :=
    ((((hasDerivAt_id' _).const_mul (2 * fx * ((dN + dM) / 2))).const_add (fl * ((dN + dM) / 2) ^ 2)).fun_add (((hasDerivAt_id' _).fun_pow 2).const_mul fl)).div_const 2
  rw [hder1.deriv, hder2.deriv]
  ring

/-- Written in dN and dM, the interaction energy has no cross term. It equals U·dN²/2 − J·dM²/2 with U = (f↑↑ + f↑↓)/2 and J = (f↑↓ − f↑↑)/2. -/
theorem interaction_energy_in_occupancy_and_moment (fl fx dN dM : ℝ) :
    (fl * ((dN + dM) / 2) ^ 2 + 2 * fx * ((dN + dM) / 2) * ((dN - dM) / 2) + fl * ((dN - dM) / 2) ^ 2) / 2 = (fl + fx) / 2 * dN ^ 2 / 2 - (fx - fl) / 2 * dM ^ 2 / 2 := by
  ring

/-- If J is replaced by lam·J while U stays the same, the error of the effective parameter U − J, taken as wrong minus correct, is (1 − lam)·J. -/
theorem effective_u_error_from_wrong_prefactor_of_j (Uy Jy lam : ℝ) :
    Uy - lam * Jy - (Uy - Jy) = (1 - lam) * Jy := by
  ring

end HubbardUAndHundSJ
